import Mathlib

/-!
# Fourier mode energies of superconducting laminae and magnetic stripe domains

Two stripe patterns with flat, sharp walls have full period a, Fourier modes n (any positive real in the theorems), wavenumbers kₙ = 2πn/a and coefficients bₙ = 2 sin(nπq)/(nπ).

In a type-I superconducting plate in a perpendicular field, q is the normal fraction. The field is the critical field Hc in normal laminae and zero in superconducting ones. Mode n has field amplitude Hc·bₙ on each face and stray-field energy bₙ²/(2kₙ) per area of one face, in units of μ₀Hc²/2.

In a film of thickness d with perpendicular magnetization ±Mₛ, q is the fraction magnetized upward. Mode n has pole density amplitudes ±2Mₛbₙ on the two faces and energy per area (2bₙ)²/(4kₙ) times 1 − exp(−kₙd), in units of μ₀Mₛ².

These energy expressions are premises; the theorems simplify them algebraically.
-/

open Real

namespace FourierModeEnergiesOfSuperconductingLaminae

/-- For positive q, a and n, the stray-field energy bₙ²/(2kₙ) of mode n at one face of the superconducting plate equals a·sin²(nπq)/(π³n³). -/
theorem laminae_mode_stray_energy_per_face (q a n : ℝ) (hq : 0 < q) (ha : 0 < a) (hn : 0 < n) :
    (2 * sin (n * π * q) / (n * π)) ^ 2 / (2 * (2 * π * n / a)) = a * (sin (n * π * q)) ^ 2 / (π ^ 3 * n ^ 3) := by
  field_simp

/-- For positive q, a and n, the prefactor (2bₙ)²/(4kₙ), which multiplies 1 − exp(−kₙd) in the energy of mode n of the magnetic film, equals 2a·sin²(nπq)/(π³n³). -/
theorem stripe_domain_mode_energy_prefactor (q a n : ℝ) (hq : 0 < q) (ha : 0 < a) (hn : 0 < n) :
    (4 * sin (n * π * q) / (n * π)) ^ 2 / (4 * (2 * π * n / a)) = 2 * a * (sin (n * π * q)) ^ 2 / (π ^ 3 * n ^ 3) := by
  field_simp
  ring

end FourierModeEnergiesOfSuperconductingLaminae
